import Mathlib

/-!
# Electrons in a Metal: Gradients, Impurity Scattering and a Magnetic Field

Electrons in a metal are driven slightly out of equilibrium and scatter elastically from fixed impurities, at equal rates in both directions between two states. Units have k_B = e = ħ = m = 1, and the electron charge is −1.

At position z, the chemical potential is m0 + m1·z and the temperature T0 + T1·z; en is the electron energy.

Three states of equal energy are linked by the scattering rates a (1 and 2), b (1 and 3) and c (2 and 3). Two functions φ and ψ on these states have the values p1, p2, p3 and s1, s2, s3. The collision operator C takes φ to the sum, over the other states, of rate times difference in φ.

For a parabolic band, kx and ky are components of wave vector and velocity alike. Bz is the magnetic field, along z, and ax, ay are constant coefficients. The magnetic term is −(v × B)·∇_k.
-/

open Real

namespace ElectronsInAMetalGradientsImpurity

/-- At z = 0, the position derivative of the Fermi function is its negative energy derivative times the sum of two terms: the gradient of the chemical potential, and the energy measured from the chemical potential times the relative temperature gradient. -/
theorem fermi_function_position_derivative (en m0 m1 T1 T0 : ℝ) (hT0 : 0 < T0) (hne : T0 + T1 * 0 ≠ 0) :
    deriv (fun z ↦ 1 / (exp ((en - m0 - m1 * z) / (T0 + T1 * z)) + 1)) 0 = (-deriv (fun en ↦ 1 / (exp ((en - m0 - m1 * 0) / (T0 + T1 * 0)) + 1)) en) * (m1 + (en - m0) * T1 / T0) := by
  have hder1 : HasDerivAt (fun z ↦ 1 / (exp ((en - m0 - m1 * z) / (T0 + T1 * z)) + 1)) _ 0 :=
    (hasDerivAt_const _ 1).fun_div (((((hasDerivAt_id' _).const_mul m1).const_sub (en - m0)).fun_div (((hasDerivAt_id' _).const_mul T1).const_add T0) (by positivity)).exp.add_const 1) (by positivity)
  have hder2 : HasDerivAt (fun en ↦ 1 / (exp ((en - m0 - m1 * 0) / (T0 + T1 * 0)) + 1)) _ en :=
    (hasDerivAt_const _ 1).fun_div (((((hasDerivAt_id' _).sub_const m0).sub_const (m1 * 0)).div_const (T0 + T1 * 0)).exp.add_const 1) (by positivity)
  rw [hder1.deriv, hder2.deriv]
  grind

/-- For three states, the sum of ψ times Cφ equals a sum over pairs of states, each pair contributing its scattering rate times the difference in ψ times the difference in φ. -/
theorem collision_form_eq_sum_over_pairs (a b c p1 p2 p3 s1 s2 s3 : ℝ) (ha : 0 < a) (hb : 0 < b) (hc : 0 < c) :
    s1 * (a * (p1 - p2) + b * (p1 - p3)) + s2 * (a * (p2 - p1) + c * (p2 - p3)) + s3 * (b * (p3 - p1) + c * (p3 - p2)) = a * (s1 - s2) * (p1 - p2) + b * (s1 - s3) * (p1 - p3) + c * (s2 - s3) * (p2 - p3) := by
  ring

/-- The magnetic term turns the function kx·ax + ky·ay into another linear function of the wave vector, with coefficients Bz·ay for kx and −Bz·ax for ky. -/
theorem magnetic_term_on_linear_function (kx ky ax ay Bz : ℝ) :
    -(ky * Bz * deriv (fun kx ↦ kx * ax + ky * ay) kx - kx * Bz * deriv (fun ky ↦ kx * ax + ky * ay) ky) = kx * (Bz * ay) + ky * ((-Bz) * ax) := by
  have hder1 : HasDerivAt (fun kx ↦ kx * ax + ky * ay) _ kx :=
    ((hasDerivAt_id' _).mul_const ax).add_const (ky * ay)
  have hder2 : HasDerivAt (fun ky ↦ kx * ax + ky * ay) _ ky :=
    ((hasDerivAt_id' _).mul_const ay).const_add (kx * ax)
  rw [hder1.deriv, hder2.deriv]
  ring

end ElectronsInAMetalGradientsImpurity
